import Mathlib

/-!
# Correlation of wafer yield with slot position: three wafers, and one low wafer among n

A lot of n wafers with fixed yields, not all equal, crosses a hotplate in random order, in slots j = 1, …, n. Sx = n(n² − 1)/12 is the sum of squares of the centred slot numbers xⱼ = j − (n + 1)/2. The yields, centred and scaled to unit length, form a vector u. The yield–slot correlation r is the scalar product of the reordered u with v = x/√Sx.

For three wafers, ua, ub, uc are the components of u for wafers 1, 2, 3. The angle th is defined by u = e₁ cos(th) + e₂ sin(th), where e₁ = (−1, 0, 1)/√2 = v and e₂ = (1, −2, 1)/√6.

If n − 1 wafers share one yield and the remaining, lower one sits in slot j, then r² = n/(n − 1) · xⱼ²/Sx.
-/

open Real

namespace CorrelationOfWaferYieldWithSlot

/-- For three wafers with normalized yields written in terms of the angle th, the yield–slot correlation in the order (1, 2, 3), (uc − ua)/√2, equals cos(th). -/
theorem correlation_in_order_123_eq_cos (th ua uc : ℝ) (eua : ua = (-cos th) / √2 + sin th / √6)
    (euc : uc = cos th / √2 + sin th / √6) :
    (uc - ua) / √2 = cos th := by
  subst euc eua
  field_simp
  rw [Real.sq_sqrt (by positivity)]
  ring

/-- For three wafers with normalized yields written in terms of the angle th, the component of u along e₂, (ua − 2·ub + uc)/√6, equals sin(th). -/
theorem yield_component_along_e2_eq_sin (th ua ub uc : ℝ) (eua : ua = (-cos th) / √2 + sin th / √6)
    (eub : ub = (-2) * sin th / √6) (euc : uc = cos th / √2 + sin th / √6) :
    (ua - 2 * ub + uc) / √6 = sin th := by
  subst euc eub eua
  field_simp
  rw [Real.sq_sqrt (by positivity)]
  ring

/-- For a single low wafer in the first or last slot, where |xⱼ| = (n − 1)/2, the expression n/(n − 1) · xⱼ²/Sx for the squared correlation equals 3/(n + 1). -/
theorem squared_correlation_one_low_wafer_in_end_slot (n Sx : ℝ) (hn : 0 < n) (hne : Sx ≠ 0) (hne1 : n - 1 ≠ 0)
    (eSx : Sx = n * (n ^ 2 - 1) / 12) :
    n / (n - 1) * ((n - 1) / 2) ^ 2 / Sx = 3 / (n + 1) := by
  subst eSx
  grind

end CorrelationOfWaferYieldWithSlot
